import Mathlib

/-!
# Failure probabilities of single and doubled vias with a shared cause

A site connects two metal lines through one via (single site) or two parallel vias (doubled site), and fails when no via conducts. A shared cause opens every via at the site with probability ss; an individual cause opens one particular via with probability qs. All these events are mutually independent. The sum of the two cause probabilities is ps = ss + qs, and bs = ss/ps is the shared fraction, so ss = bs·ps and qs = (1 − bs)·ps. The failure probabilities of a single and a doubled site are P1s and P2s when written in bs and ps, and R1 and R2 when written in ss and qs. With the value 1 for an open via and 0 for a conducting one, R2 − R1² is the covariance of the two vias at a doubled site.
-/

open Real

namespace FailureProbabilitiesOfSingleAndDoubled

/-- Inserting the shared probability bs·ps and the individual probability (1 − bs)·ps into the sum of the two minus their product gives the single-site failure probability ps − bs(1 − bs)ps². -/
theorem single_site_failure_from_shared_fraction (bs ps P1s : ℝ) (hbs : 0 < bs) (hps : 0 < ps) (eP1s : P1s = ps - bs * (1 - bs) * ps ^ 2) :
    bs * ps + (1 - bs) * ps - bs * ps * ((1 - bs) * ps) = P1s := by
  subst eP1s
  ring

/-- For a doubled site, the probability of the shared cause plus that of both individual causes without the shared one equals P2s, written in bs and ps. -/
theorem doubled_site_failure_from_shared_fraction (bs ps P2s : ℝ) (hbs : 0 < bs) (hps : 0 < ps)
    (eP2s : P2s = bs * ps + (1 - bs) ^ 2 * ps ^ 2 * (1 - bs * ps)) :
    bs * ps + (1 - bs * ps) * ((1 - bs) * ps) ^ 2 = P2s := by
  subst eP2s
  ring

/-- The doubled-site failure probability minus bs times the single-site failure probability equals (1 − bs)ps² times the bracket (1 − bs)(1 − bs·ps) + bs². -/
theorem doubled_failure_sub_shared_fraction_mul_single_failure (bs ps P1s P2s : ℝ) (hbs : 0 < bs) (hps : 0 < ps)
    (eP1s : P1s = ps - bs * (1 - bs) * ps ^ 2)
    (eP2s : P2s = bs * ps + (1 - bs) ^ 2 * ps ^ 2 * (1 - bs * ps)) :
    P2s - bs * P1s = (1 - bs) * ps ^ 2 * ((1 - bs) * (1 - bs * ps) + bs ^ 2) := by
  subst eP2s eP1s
  ring

/-- The derivative of the doubled-site failure probability with respect to the individual probability qs, at fixed ss, is 2(1 − ss)qs. -/
theorem deriv_doubled_failure_wrt_individual_probability (ss qs : ℝ) (hss : 0 < ss) (hqs : 0 < qs) :
    deriv (fun qs ↦ ss + (1 - ss) * qs ^ 2) qs = 2 * (1 - ss) * qs := by
  have hder : HasDerivAt (fun qs ↦ ss + (1 - ss) * qs ^ 2) _ qs :=
    (((hasDerivAt_id' _).fun_pow 2).const_mul (1 - ss)).const_add ss
  rw [hder.deriv]
  ring

/-- The individual probability qs equals (R1 − R2)/(1 − R1), provided that R1 is not 1. -/
theorem individual_probability_from_site_failures (ss qs R1 R2 : ℝ) (hss : 0 < ss) (hqs : 0 < qs) (hne : 1 - R1 ≠ 0)
    (eR1 : R1 = ss + qs - ss * qs) (eR2 : R2 = ss + (1 - ss) * qs ^ 2) :
    (R1 - R2) / (1 - R1) = qs := by
  subst eR2 eR1
  field_simp
  ring

/-- The shared probability ss equals (R2 − R1²)/(1 − 2R1 + R2), provided that the denominator is not zero. -/
theorem shared_probability_from_site_failures (ss qs R1 R2 : ℝ) (hss : 0 < ss) (hqs : 0 < qs) (hne : 1 - 2 * R1 + R2 ≠ 0)
    (eR1 : R1 = ss + qs - ss * qs) (eR2 : R2 = ss + (1 - ss) * qs ^ 2) :
    (R2 - R1 ^ 2) / (1 - 2 * R1 + R2) = ss := by
  subst eR2 eR1
  grind

/-- The covariance R2 − R1² of the two vias at a doubled site equals ss(1 − ss)(1 − qs)². -/
theorem via_covariance_from_cause_probabilities (ss qs R1 R2 : ℝ) (hss : 0 < ss) (hqs : 0 < qs) (eR1 : R1 = ss + qs - ss * qs)
    (eR2 : R2 = ss + (1 - ss) * qs ^ 2) :
    R2 - R1 ^ 2 = ss * (1 - ss) * (1 - qs) ^ 2 := by
  subst eR2 eR1
  ring

end FailureProbabilitiesOfSingleAndDoubled
